import Mathlib

/-!
# Photofragment flux from a laser sheet to a substrate

A laser sheet of zero thickness at height hs above a substrate (z = 0) photolyses ammonia, creating Ss fragments per unit area and time. The dilute fragments diffuse along z only, with coefficient Ds, and are scavenged with first-order rate constant k; Ls = √(Ds/k) is the diffusion length. The surface removes the flux kws·n(0), where kws is the surface loss velocity and n the time-averaged fragment density. Below the sheet,

n(z) = Ss·Ls/(2·Ds) · [exp((z − hs)/Ls) + r·exp(−(z + hs)/Ls)],

with r = (1 − B)/(1 + B) and B = kws·Ls/Ds.

In the last theorem, q multiplies the ammonia density, and ts is the optical depth at q = 1 (absorption cross-section × ammonia density × beam path). By the Beer–Lambert law the source is proportional to q·exp(−q·ts). All parameters are positive.
-/

open Real

namespace PhotofragmentFluxFromALaserSheet

/-- The density profile below the sheet, with r = (1 − B)/(1 + B), satisfies Ds·n′(0) = kws·n(0): the diffusive flux onto the surface equals the flux that the surface removes. -/
theorem density_profile_satisfies_surface_condition (hs Ds kws Ss Ls : ℝ) (hhs : 0 < hs) (hDs : 0 < Ds) (hkws : 0 < kws) (hSs : 0 < Ss)
    (hLs : 0 < Ls) :
    Ds * deriv (fun z ↦ Ss * Ls / (2 * Ds) * (exp ((z - hs) / Ls) + (1 - kws * Ls / Ds) / (1 + kws * Ls / Ds) * exp ((-(z + hs)) / Ls))) 0 = kws * (Ss * Ls / (2 * Ds) * (exp ((0 - hs) / Ls) + (1 - kws * Ls / Ds) / (1 + kws * Ls / Ds) * exp ((-(0 + hs)) / Ls))) := by
  have hder : HasDerivAt (fun z ↦ Ss * Ls / (2 * Ds) * (exp ((z - hs) / Ls) + (1 - kws * Ls / Ds) / (1 + kws * Ls / Ds) * exp ((-(z + hs)) / Ls))) _ 0 :=
    ((((hasDerivAt_id' _).sub_const hs).div_const Ls).exp.fun_add ((((hasDerivAt_id' _).add_const hs).fun_neg.div_const Ls).exp.const_mul ((1 - kws * Ls / Ds) / (1 + kws * Ls / Ds)))).const_mul (Ss * Ls / (2 * Ds))
  rw [hder.deriv]
  field_simp
  ring

/-- For this profile, the flux kws·n(0) lost at the surface equals Ss·exp(−hs/Ls)/(1 + Ds/(Ls·kws)). -/
theorem surface_flux_closed_form (hs Ds kws Ss Ls : ℝ) (hhs : 0 < hs) (hDs : 0 < Ds) (hkws : 0 < kws) (hSs : 0 < Ss)
    (hLs : 0 < Ls) :
    kws * (Ss * Ls / (2 * Ds) * (exp ((0 - hs) / Ls) + (1 - kws * Ls / Ds) / (1 + kws * Ls / Ds) * exp ((-(0 + hs)) / Ls))) = Ss * exp ((-hs) / Ls) / (1 + Ds / (Ls * kws)) := by
  field_simp
  ring

/-- The source relative to its reference value, q·exp(−q·ts)/exp(−ts), has derivative 1 − ts with respect to the ammonia density factor q at q = 1. -/
theorem source_slope_in_ammonia_eq_one_sub_optical_depth (ts : ℝ) (hts : 0 < ts) :
    deriv (fun q ↦ q * exp ((-q) * ts) / exp (-ts)) 1 = 1 - ts := by
  have hder : HasDerivAt (fun q ↦ q * exp ((-q) * ts) / exp (-ts)) _ 1 :=
    ((hasDerivAt_id' _).fun_mul ((hasDerivAt_id' _).fun_neg.mul_const ts).exp).div_const (exp (-ts))
  rw [hder.deriv]
  field_simp
  ring

end PhotofragmentFluxFromALaserSheet
